import Mathlib

/-!
# Electron counting in a ferroelectric tunnel junction: Poisson generating function and forward-to-backward ratio

A ferroelectric tunnel junction is read by counting the electrons that cross its barrier at constant mean current I.

In the first theorem, electrons cross independently and in one direction at the rate gg = I/e, with e the elementary charge. Here tt is the counting time and z is the variable of the generating function Σ pₙzⁿ, where pₙ is the probability of n crossings.

In the second, electrons tunnel elastically in both directions between electrodes in equilibrium at temperature T, with Fermi levels E_L − E_R = eV at read voltage V. For electron energy E, x = (E − E_R)/(k_B T) and uu = eV/(k_B T), with k_B the Boltzmann constant. The Fermi functions are f_R = 1/(exp(x) + 1) and f_L = 1/(exp(x − uu) + 1).
-/

open Real

namespace ElectronCountingInAFerroelectricTunnel

/-- For positive z, gg and tt, the derivative of the Poisson generating function exp(gg·tt·(z − 1)) with respect to the time tt equals gg·(z − 1) times the function itself. -/
theorem poisson_generating_function_solves_rate_equation (z gg tt : ℝ) (hz : 0 < z) (hgg : 0 < gg) (htt : 0 < tt) :
    deriv (fun tt ↦ exp (gg * tt * (z - 1))) tt = gg * (z - 1) * exp (gg * tt * (z - 1)) := by
  have hder : HasDerivAt (fun tt ↦ exp (gg * tt * (z - 1))) _ tt :=
    (((hasDerivAt_id' _).const_mul gg).mul_const (z - 1)).exp
  rw [hder.deriv]
  ring

/-- At positive voltage and an energy above the right Fermi level, the forward occupation factor f_L(1 − f_R) divided by the backward factor f_R(1 − f_L), taken to be nonzero, equals exp(uu) = exp(eV/(k_B T)), whatever that energy is. -/
theorem forward_backward_fermi_factor_ratio_eq_exp_bias (x uu : ℝ) (hx : 0 < x) (huu : 0 < uu)
    (hne : 1 / (exp x + 1) * (1 - 1 / (exp (x - uu) + 1)) ≠ 0) :
    1 / (exp (x - uu) + 1) * (1 - 1 / (exp x + 1)) / (1 / (exp x + 1) * (1 - 1 / (exp (x - uu) + 1))) = exp uu := by
  simp only [Real.exp_add, Real.exp_sub, Real.exp_neg]
  field_simp
  ring

end ElectronCountingInAFerroelectricTunnel
